import Mathlib

/-!
# Sensitivities of the potential maximum in an empty buried-channel CCD

A gate and an oxide cover a uniform n-layer on a uniform p-substrate. In this one-dimensional model all dopants are ionised, the n-layer is fully depleted, the substrate is depleted down to a sharp edge, and there is no mobile charge in the depleted silicon or at its interface. The potential is zero in the neutral substrate and has its maximum inside the n-layer.

q is the elementary charge, es the permittivity of silicon, ca the acceptor density of the substrate, cd the net donor density of the n-layer, dl the depth of the n-layer, and b the thickness of a silicon layer with the same capacitance per area as the oxide. vg is the gate voltage minus the flat-band voltage, and ws the depletion length in the substrate. The maximum lies ca·ws/cd above the junction, and its potential is q·ca·ws²·(1 + ca/cd)/(2·es). ss is the ratio (ws + ca·ws/cd)/(ws + dl + b).
-/

open Real

namespace SensitivitiesOfThePotentialMaximumIn

/-- The derivative of the potential maximum with respect to vg, the gate voltage minus the flat-band voltage, is the length ratio ss. -/
theorem deriv_potential_max_wrt_gate_voltage (q es ca cd dl b vg ws ss : ℝ) (hq : 0 < q) (hes : 0 < es) (hca : 0 < ca) (hcd : 0 < cd)
    (hdl : 0 < dl) (hb : 0 < b) (hvg : 0 < vg) (hne : ws + dl + b ≠ 0)
    (ews : ws = √((dl + b) ^ 2 + 2 * es * vg / (q * ca) + cd * dl * (dl + 2 * b) / ca) - (dl + b))
    (ess : ss = (ws + ca * ws / cd) / (ws + dl + b)) :
    deriv (fun vg ↦ q * ca * (√((dl + b) ^ 2 + 2 * es * vg / (q * ca) + cd * dl * (dl + 2 * b) / ca) - (dl + b)) ^ 2 * (1 + ca / cd) / (2 * es)) vg = ss := by
  subst ess ews
  have hder : HasDerivAt (fun vg ↦ q * ca * (√((dl + b) ^ 2 + 2 * es * vg / (q * ca) + cd * dl * (dl + 2 * b) / ca) - (dl + b)) ^ 2 * (1 + ca / cd) / (2 * es)) _ vg :=
    ((((((((((hasDerivAt_id' _).const_mul (2 * es)).div_const (q * ca)).const_add ((dl + b) ^ 2)).add_const (cd * dl * (dl + 2 * b) / ca)).sqrt (by positivity)).sub_const (dl + b)).fun_pow 2).const_mul (q * ca)).mul_const (1 + ca / cd)).div_const (2 * es)
  rw [hder.deriv]
  grind

/-- The derivative of the potential maximum with respect to the silicon-equivalent thickness b of the oxide is ss times the donor charge per area between the oxide interface and the maximum, divided by the permittivity of silicon. -/
theorem deriv_potential_max_wrt_silicon_equivalent_of_oxide (q es ca cd dl b vg ws ss : ℝ) (hq : 0 < q) (hes : 0 < es) (hca : 0 < ca) (hcd : 0 < cd)
    (hdl : 0 < dl) (hb : 0 < b) (hvg : 0 < vg) (hne : ws + dl + b ≠ 0)
    (ews : ws = √((dl + b) ^ 2 + 2 * es * vg / (q * ca) + cd * dl * (dl + 2 * b) / ca) - (dl + b))
    (ess : ss = (ws + ca * ws / cd) / (ws + dl + b)) :
    deriv (fun b ↦ q * ca * (√((dl + b) ^ 2 + 2 * es * vg / (q * ca) + cd * dl * (dl + 2 * b) / ca) - (dl + b)) ^ 2 * (1 + ca / cd) / (2 * es)) b = ss * q * cd * (dl - ca * ws / cd) / es := by
  subst ess ews
  have hder : HasDerivAt (fun b ↦ q * ca * (√((dl + b) ^ 2 + 2 * es * vg / (q * ca) + cd * dl * (dl + 2 * b) / ca) - (dl + b)) ^ 2 * (1 + ca / cd) / (2 * es)) _ b :=
    ((((((((((hasDerivAt_id' _).const_add dl).fun_pow 2).add_const (2 * es * vg / (q * ca))).fun_add (((((hasDerivAt_id' _).const_mul 2).const_add dl).const_mul (cd * dl)).div_const ca)).sqrt (by positivity)).fun_sub ((hasDerivAt_id' _).const_add dl)).fun_pow 2).const_mul (q * ca)).mul_const (1 + ca / cd)).div_const (2 * es)
  rw [hder.deriv]
  grind

/-- The derivative of the potential maximum with respect to the net donor density cd is q/(2·es) times the difference between ss·dl·(dl + 2·b) and the squared distance of the maximum from the junction. -/
theorem deriv_potential_max_wrt_donor_density (q es ca cd dl b vg ws ss : ℝ) (hq : 0 < q) (hes : 0 < es) (hca : 0 < ca) (hcd : 0 < cd)
    (hdl : 0 < dl) (hb : 0 < b) (hvg : 0 < vg) (hne : ws + dl + b ≠ 0)
    (ews : ws = √((dl + b) ^ 2 + 2 * es * vg / (q * ca) + cd * dl * (dl + 2 * b) / ca) - (dl + b))
    (ess : ss = (ws + ca * ws / cd) / (ws + dl + b)) :
    deriv (fun cd ↦ q * ca * (√((dl + b) ^ 2 + 2 * es * vg / (q * ca) + cd * dl * (dl + 2 * b) / ca) - (dl + b)) ^ 2 * (1 + ca / cd) / (2 * es)) cd = q * (ss * dl * (dl + 2 * b) - (ca * ws / cd) ^ 2) / (2 * es) := by
  subst ess ews
  have hder : HasDerivAt (fun cd ↦ q * ca * (√((dl + b) ^ 2 + 2 * es * vg / (q * ca) + cd * dl * (dl + 2 * b) / ca) - (dl + b)) ^ 2 * (1 + ca / cd) / (2 * es)) _ cd :=
    ((((((((((hasDerivAt_id' _).mul_const dl).mul_const (dl + 2 * b)).div_const ca).const_add ((dl + b) ^ 2 + 2 * es * vg / (q * ca))).sqrt (by positivity)).sub_const (dl + b)).fun_pow 2).const_mul (q * ca)).fun_mul (((hasDerivAt_const _ ca).fun_div (hasDerivAt_id' _) (by positivity)).const_add 1)).div_const (2 * es)
  rw [hder.deriv]
  grind

/-- The derivative of the potential maximum with respect to the depth dl of the n-layer, at fixed dopant densities, is q·(ca + cd)·ws·(1 − ss)/es. -/
theorem deriv_potential_max_wrt_n_layer_depth (q es ca cd dl b vg ws ss : ℝ) (hq : 0 < q) (hes : 0 < es) (hca : 0 < ca) (hcd : 0 < cd)
    (hdl : 0 < dl) (hb : 0 < b) (hvg : 0 < vg) (hne : ws + dl + b ≠ 0)
    (ews : ws = √((dl + b) ^ 2 + 2 * es * vg / (q * ca) + cd * dl * (dl + 2 * b) / ca) - (dl + b))
    (ess : ss = (ws + ca * ws / cd) / (ws + dl + b)) :
    deriv (fun dl ↦ q * ca * (√((dl + b) ^ 2 + 2 * es * vg / (q * ca) + cd * dl * (dl + 2 * b) / ca) - (dl + b)) ^ 2 * (1 + ca / cd) / (2 * es)) dl = q * (ca + cd) * ws * (1 - ss) / es := by
  subst ess ews
  have hder : HasDerivAt (fun dl ↦ q * ca * (√((dl + b) ^ 2 + 2 * es * vg / (q * ca) + cd * dl * (dl + 2 * b) / ca) - (dl + b)) ^ 2 * (1 + ca / cd) / (2 * es)) _ dl :=
    ((((((((((hasDerivAt_id' _).add_const b).fun_pow 2).add_const (2 * es * vg / (q * ca))).fun_add ((((hasDerivAt_id' _).const_mul cd).fun_mul ((hasDerivAt_id' _).add_const (2 * b))).div_const ca)).sqrt (by positivity)).fun_sub ((hasDerivAt_id' _).add_const b)).fun_pow 2).const_mul (q * ca)).mul_const (1 + ca / cd)).div_const (2 * es)
  rw [hder.deriv]
  grind

end SensitivitiesOfThePotentialMaximumIn
